import Mathlib

/-!
# Scaled time for a quantum particle in a box with a moving wall

A particle moves in one dimension in the potential V(x/L)/L² with a time-dependent length L(t), for example a box with a moving wall. After introducing y = x/L, the scaled time τ = ∫₀ᵗ dt′/L² and a phase quadratic in y, the Hamiltonian is stationary exactly when Λ = L³·d²L/dt² is constant. This means L² = aa·t² + bb·t + cc, and then Λ = aa·cc − bb²/4.

Here t is time, and aa, bb, cc are constants, with cc = L(0)². Lq is the length L for this motion. Lp stands for the constant Λ and is not a length. Lc = (1 + k·t)² is the length for a separate power-law motion, in units of its initial value, with rate constant k. The theorems take these variables to be positive.
-/

open Real

namespace ScaledTimeForAQuantumParticle

/-- For the length Lc = (1 + k·t)² with k > 0 and t > 0, the time derivative of (1 − 1/(1 + k·t)³)/(3k) equals 1/Lc², the rate of the scaled time. -/
theorem scaled_time_rate_for_quadratic_power_law (t k Lc : ℝ) (ht : 0 < t) (hk : 0 < k) (eLc : Lc = (1 + k * t) ^ 2) :
    deriv (fun t ↦ (1 - 1 / (1 + k * t) ^ 3) / (3 * k)) t = 1 / Lc ^ 2 := by
  subst eLc
  have hder : HasDerivAt (fun t ↦ (1 - 1 / (1 + k * t) ^ 3) / (3 * k)) _ t :=
    (((hasDerivAt_const _ 1).fun_div ((((hasDerivAt_id' _).const_mul k).const_add 1).fun_pow 3) (by positivity)).const_sub 1).div_const (3 * k)
  rw [hder.deriv]
  field_simp
  ring

/-- For L = √(aa·t² + bb·t + cc) with positive coefficients, the square of the initial velocity dL/dt at t = 0, plus Λ/cc, equals aa. Here Λ = aa·cc − bb²/4. -/
theorem quadratic_coefficient_from_initial_velocity_and_lambda (aa bb cc : ℝ) (haa : 0 < aa) (hbb : 0 < bb) (hcc : 0 < cc) :
    (deriv (fun t ↦ √(aa * t ^ 2 + bb * t + cc)) 0) ^ 2 + (aa * cc - bb ^ 2 / 4) / cc = aa := by
  have hder : HasDerivAt (fun t ↦ √(aa * t ^ 2 + bb * t + cc)) _ 0 :=
    (((((hasDerivAt_id' _).fun_pow 2).const_mul aa).fun_add ((hasDerivAt_id' _).const_mul bb)).add_const cc).sqrt (by positivity)
  rw [hder.deriv]
  field_simp
  rw [Real.sq_sqrt (by positivity)]
  ring

/-- For Lq = √(aa·t² + bb·t + cc) with positive coefficients and t > 0, the squared length is Lq² = ((cc + bb·t/2)² + Λ·t²)/cc, where Λ = aa·cc − bb²/4. -/
theorem length_squared_by_completing_the_square (t aa bb cc Lq : ℝ) (ht : 0 < t) (haa : 0 < aa) (hbb : 0 < bb) (hcc : 0 < cc)
    (eLq : Lq = √(aa * t ^ 2 + bb * t + cc)) :
    ((cc + bb * t / 2) ^ 2 + (aa * cc - bb ^ 2 / 4) * t ^ 2) / cc = Lq ^ 2 := by
  subst eLq
  field_simp
  rw [Real.sq_sqrt (by positivity)]
  ring

/-- For positive t, bb and cc, the substitution variable r = t/(cc + bb·t/2) has the time derivative cc/(cc + bb·t/2)². -/
theorem time_derivative_of_substitution_variable (t bb cc : ℝ) (ht : 0 < t) (hbb : 0 < bb) (hcc : 0 < cc) :
    deriv (fun t ↦ t / (cc + bb * t / 2)) t = cc / (cc + bb * t / 2) ^ 2 := by
  have hder : HasDerivAt (fun t ↦ t / (cc + bb * t / 2)) _ t :=
    (hasDerivAt_id' _).fun_div ((((hasDerivAt_id' _).const_mul bb).div_const 2).const_add cc) (by positivity)
  rw [hder.deriv]
  ring

/-- For positive Λ = Lp and positive t, bb and cc, the expression arctan(√Λ·r)/√Λ for the scaled time, with r = t/(cc + bb·t/2), has the time derivative cc/((cc + bb·t/2)² + Λ·t²). -/
theorem time_derivative_of_arctan_scaled_time (t bb cc Lp : ℝ) (ht : 0 < t) (hbb : 0 < bb) (hcc : 0 < cc) (hLp : 0 < Lp) :
    deriv (fun t ↦ arctan (√Lp * (t / (cc + bb * t / 2))) / √Lp) t = cc / ((cc + bb * t / 2) ^ 2 + Lp * t ^ 2) := by
  have hder : HasDerivAt (fun t ↦ arctan (√Lp * (t / (cc + bb * t / 2))) / √Lp) _ t :=
    (((hasDerivAt_id' _).fun_div ((((hasDerivAt_id' _).const_mul bb).div_const 2).const_add cc) (by positivity)).const_mul (√Lp)).arctan.div_const (√Lp)
  rw [hder.deriv]
  field_simp
  rw [Real.sq_sqrt (by positivity)]
  ring

end ScaledTimeForAQuantumParticle
